import Mathlib

/-!
# Brownian coagulation of spheres: encounter coefficient and halving time

Spheres diffuse independently in a dilute, well-mixed liquid at rest, with Stokes–Einstein coefficients kT/(6π·et·aᵢ), and stick irreversibly at every contact. Here kT is the thermal energy, et the viscosity, and a1, a2, a3 are sphere radii. The stationary concentration of partners at centre distance r, divided by its value far away, is 1 − (a1+a2)/r. Equal spheres have the encounter coefficient K = 8·kT/(3·et). With K for all pairs, the total number density halves from its initial value N₀ in the time τ = 3·et/(4·kT·N₀). The volume fraction of initial spheres of radius a1 is phi = 4π·a1³·N₀/3. In the theorem on the total density, x is time, w is K and nz is N₀. In the theorem on single spheres, x is time divided by τ, and 1/(1+x)² is their density divided by N₀.
-/

open Real

namespace BrownianCoagulationOfSpheresEncounterCoefficient

/-- The inward diffusive current at the contact distance a1 + a2 per unit distant concentration, computed from the profile 1 − (a1 + a2)/r and the sum of the two Stokes–Einstein coefficients, equals K times the size factor (a1 + a2)²/(4·a1·a2). -/
theorem encounter_coefficient_from_diffusive_current (a1 a2 kT et : ℝ) (ha1 : 0 < a1) (ha2 : 0 < a2) (hkT : 0 < kT) (het : 0 < et) :
    4 * π * (a1 + a2) ^ 2 * (kT / (6 * π * et * a1) + kT / (6 * π * et * a2)) * deriv (fun r ↦ 1 - (a1 + a2) / r) (a1 + a2) = 8 * kT / (3 * et) * (a1 + a2) ^ 2 / (4 * a1 * a2) := by
  have hder : HasDerivAt (fun r ↦ 1 - (a1 + a2) / r) _ (a1 + a2) :=
    ((hasDerivAt_const _ (a1 + a2)).fun_div (hasDerivAt_id' _) (by positivity)).const_sub 1
  rw [hder.deriv]
  field_simp
  ring

/-- The size factor (a1 + a2)²/(4·a1·a2) of the encounter coefficient equals 1 plus the term (a1 − a2)²/(4·a1·a2). -/
theorem size_factor_eq_one_add_radius_mismatch (a1 a2 : ℝ) (ha1 : 0 < a1) (ha2 : 0 < a2) :
    (a1 + a2) ^ 2 / (4 * a1 * a2) = 1 + (a1 - a2) ^ 2 / (4 * a1 * a2) := by
  field_simp
  ring

/-- With the number density written as N₀ = 3·phi/(4π·a1³), the halving time 3·et/(4·kT·N₀) equals π·et·a1³/(kT·phi). -/
theorem halving_time_in_terms_of_volume_fraction (a1 kT et phi : ℝ) (ha1 : 0 < a1) (hkT : 0 < kT) (het : 0 < et) (hphi : 0 < phi) :
    3 * et / (4 * kT * (3 * phi / (4 * π * a1 ^ 3))) = π * et * a1 ^ 3 / (kT * phi) := by
  field_simp

/-- At positive times t, the total number density N = N₀/(1 + K·N₀·t/2) satisfies dN/dt = −K·N²/2. -/
theorem total_density_satisfies_second_order_rate_law (x w nz : ℝ) (hx : 0 < x) (hw : 0 < w) (hnz : 0 < nz) :
    deriv (fun x ↦ nz / (1 + x * w * nz / 2)) x = (-w) * (nz / (1 + x * w * nz / 2)) ^ 2 / 2 := by
  have hder : HasDerivAt (fun x ↦ nz / (1 + x * w * nz / 2)) _ x :=
    (hasDerivAt_const _ nz).fun_div (((((hasDerivAt_id' _).mul_const w).mul_const nz).div_const 2).const_add 1) (by positivity)
  rw [hder.deriv]
  field_simp
  ring

/-- For positive reduced time x = t/τ, the fraction 1/(1 + x)² of spheres that are still single has the derivative −2/(1 + x)³ with respect to x. -/
theorem single_sphere_fraction_derivative (x : ℝ) (hx : 0 < x) :
    deriv (fun x ↦ 1 / (1 + x) ^ 2) x = (-2) / (1 + x) ^ 3 := by
  have hder : HasDerivAt (fun x ↦ 1 / (1 + x) ^ 2) _ x :=
    (hasDerivAt_const _ 1).fun_div (((hasDerivAt_id' _).const_add 1).fun_pow 2) (by positivity)
  rw [hder.deriv]
  field_simp
  ring

/-- For three spheres, the sum of the size factors of the three pairs equals one quarter of the sum of 1 + aᵢ/aⱼ over the six ordered pairs. -/
theorem three_sphere_size_factor_sum_as_radius_ratios (a1 a2 a3 : ℝ) (ha1 : 0 < a1) (ha2 : 0 < a2) (ha3 : 0 < a3) :
    (a1 + a2) ^ 2 / (4 * a1 * a2) + (a1 + a3) ^ 2 / (4 * a1 * a3) + (a2 + a3) ^ 2 / (4 * a2 * a3) = (6 + a1 / a2 + a2 / a1 + a1 / a3 + a3 / a1 + a2 / a3 + a3 / a2) / 4 := by
  field_simp
  ring

end BrownianCoagulationOfSpheresEncounterCoefficient
